import Mathlib

/-!
# Hydrogen bake-out from a film with reversible traps

Hydrogen leaves a film of thickness L through one face. Free hydrogen (concentration cs) has diffusivity D. The occupancy θ of immobile traps obeys ∂θ/∂t = ks·cs·(1−θ)−ps·θ, with capture coefficient ks and release rate ps; in local equilibrium θ = ks·cs/(ps+ks·cs).

For dilute traps, Rs is the equilibrium ratio of trapped to free hydrogen. A cosine mode of wavenumber λ, with qs = Dλ², has decay rates s that are roots of s²−(qs+ps·(1+Rs))·s+ps·qs.

For fast, dilute traps the slowest decay time is τ = 4L²(1+Rs)/(π²D). With bs = 1/(k_B·T), migration energy ea and binding energy eb, take D = D₀·exp(−ea·bs) and Rs = Ns·exp(eb·bs), with L, D₀, Ns, ea, eb independent of temperature T. Here, and in the activation-energy theorem, Ns is the number of traps per ordinary interstitial site; in the trapped-concentration theorem it is the number of traps per volume.
-/

open Real

namespace HydrogenBakeOutFromAFilm

/-- At s = ps, the release rate, the quadratic polynomial for the decay rates of a mode takes the value −Rs·ps². -/
theorem decay_rate_polynomial_at_release_rate (Rs ps qs : ℝ) (hRs : 0 < Rs) (hps : 0 < ps) (hqs : 0 < qs) :
    ps ^ 2 - (qs + ps * (1 + Rs)) * ps + ps * qs = (-Rs) * ps ^ 2 := by
  ring

/-- In local equilibrium, the derivative of the trapped concentration Ns·θ with respect to the free concentration cs is (ks·Ns/ps)·(1−θ)², where θ = ks·cs/(ps+ks·cs) and Ns is the trap density. -/
theorem trapped_concentration_deriv_wrt_free_concentration (ps ks cs Ns : ℝ) (hps : 0 < ps) (hks : 0 < ks) (hcs : 0 < cs) (hNs : 0 < Ns) :
    deriv (fun cs ↦ Ns * ks * cs / (ps + ks * cs)) cs = ks * Ns / ps * (1 - ks * cs / (ps + ks * cs)) ^ 2 := by
  have hder : HasDerivAt (fun cs ↦ Ns * ks * cs / (ps + ks * cs)) _ cs :=
    ((hasDerivAt_id' _).const_mul (Ns * ks)).fun_div (((hasDerivAt_id' _).const_mul ks).const_add ps) (by positivity)
  rw [hder.deriv]
  field_simp
  ring

/-- The apparent activation energy, the derivative with respect to bs of the logarithm of (1+Rs)·exp(ea·bs), equals ea + eb·Rs/(1+Rs). Here Rs = Ns·exp(eb·bs), with Ns the number of traps per ordinary site, and (1+Rs)·exp(ea·bs) is the decay time τ up to a constant factor. -/
theorem apparent_activation_energy_of_decay_time (Ns bs ea eb : ℝ) (hNs : 0 < Ns) (hbs : 0 < bs) (hea : 0 < ea) (heb : 0 < eb) :
    deriv (fun bs ↦ log ((1 + Ns * exp (eb * bs)) * exp (ea * bs))) bs = ea + eb * Ns * exp (eb * bs) / (1 + Ns * exp (eb * bs)) := by
  have hder : HasDerivAt (fun bs ↦ log ((1 + Ns * exp (eb * bs)) * exp (ea * bs))) _ bs :=
    (((((hasDerivAt_id' _).const_mul eb).exp.const_mul Ns).const_add 1).fun_mul ((hasDerivAt_id' _).const_mul ea).exp).log (by positivity)
  rw [hder.deriv]
  field_simp
  ring

end HydrogenBakeOutFromAFilm
